import Mathlib

/-!
# Thermophoretic powder loss in a cooled duct

Hot gas carrying powder flows steadily through a colder duct. Each cross-section is well mixed except for a thin wall film. Particles are lost only by thermophoresis to the wall, evaluated at the bulk temperature T; the gas exchanges heat only with the wall, at temperature Tw.

Y is the particle number per gas mass, S the wetted perimeter, H the heat-transfer coefficient, K the thermophoretic coefficient, m the gas mass flow, and mu, k, cp the gas viscosity, thermal conductivity and specific heat. Along the distance x, the balances taken as premises are

−dY/dx = S·K·mu·Y·H·(T − Tw)/(k·T·m),
−dT/dx = S·H·(T − Tw)/(m·cp).

In the second theorem, w is a constant wall temperature, a the inlet temperature, and s = ∫ S·H/(m·cp) dx the number of transfer units from the inlet.
-/

open Real

namespace ThermophoreticPowderLossInACooled

/-- For positive quantities and a nonzero cooling rate, the particle loss rate −dY/dx divided by the cooling rate −dT/dx, both as given by the balances, equals K·Pr·Y/T, where Pr = mu·cp/k is the Prandtl number. The perimeter, heat-transfer coefficient, mass flow and temperature difference T − Tw cancel. -/
theorem particle_loss_rate_div_cooling_rate (T Tw Y S H K mu k cp m : ℝ) (hT : 0 < T) (hTw : 0 < Tw) (hY : 0 < Y) (hS : 0 < S)
    (hH : 0 < H) (hK : 0 < K) (hmu : 0 < mu) (hk : 0 < k) (hcp : 0 < cp) (hm : 0 < m)
    (hne : S * H * (T - Tw) / (m * cp) ≠ 0) :
    S * K * mu * Y * H * (T - Tw) / (k * T * m) / (S * H * (T - Tw) / (m * cp)) = K * (mu * cp / k) * Y / T := by
  grind

/-- For positive s, a and w, the bulk temperature profile w + (a − w)·exp(−s) has derivative −(a − w)·exp(−s) with respect to the number of transfer units s, which is minus its excess over the wall temperature. -/
theorem deriv_exponential_temperature_profile (s a w : ℝ) (hs : 0 < s) (ha : 0 < a) (hw : 0 < w) :
    deriv (fun s ↦ w + (a - w) * exp (-s)) s = (-(a - w)) * exp (-s) := by
  have hder : HasDerivAt (fun s ↦ w + (a - w) * exp (-s)) _ s :=
    ((hasDerivAt_id' _).fun_neg.exp.const_mul (a - w)).const_add w
  rw [hder.deriv]
  ring

end ThermophoreticPowderLossInACooled
